import Mathlib

/-!
# Cubic and quintic interpolation functions in a phase-field model of crystallization

In an Allen–Cahn phase-field model, a front separates a crystal from an amorphous phase. The phase field u is dimensionless, equal to 1 in the crystal and 0 in the amorphous phase; the theorems take u > 0. The driving force Δg, a constant energy density that favours the crystal when positive, enters the free energy density as −h(u)·Δg, where h is a dimensionless interpolation function with h(0) = 0 and h(1) = 1. Two choices of h are considered: the cubic u²(3 − 2u), whose value at u is called h3, and the quintic u³(10 − 15u + 6u²), whose value at u is called h5.
-/

open Real

namespace CubicAndQuinticInterpolationFunctionsIn

/-- The derivative of the cubic interpolation function u²(3 − 2u) with respect to the phase field u is 6u(1 − u). -/
theorem deriv_cubic_interpolation (u : ℝ) (hu : 0 < u) :
    deriv (fun u ↦ u ^ 2 * (3 - 2 * u)) u = 6 * u * (1 - u) := by
  have hder : HasDerivAt (fun u ↦ u ^ 2 * (3 - 2 * u)) _ u :=
    ((hasDerivAt_id' _).fun_pow 2).fun_mul (((hasDerivAt_id' _).const_mul 2).const_sub 3)
  rw [hder.deriv]
  ring

/-- At the same value u of the phase field, the cubic interpolation function minus the quintic one equals 3u²(1 − u)²(1 − 2u). -/
theorem cubic_sub_quintic_interpolation_factored (u h3 h5 : ℝ) (hu : 0 < u) (eh3 : h3 = u ^ 2 * (3 - 2 * u))
    (eh5 : h5 = u ^ 3 * (10 - 15 * u + 6 * u ^ 2)) :
    h3 - h5 = 3 * u ^ 2 * (1 - u) ^ 2 * (1 - 2 * u) := by
  subst eh5 eh3
  ring

end CubicAndQuinticInterpolationFunctionsIn
